import Mathlib

/-!
# Activities of the end members in a regular solution of Si and SiC

Silicon and silicon carbide are assumed to form a regular solid solution Si₂₋ᵧCᵧ with the end members 2Si (a formula unit of two silicon atoms) and SiC. In the theorems, p > 0 is the amount of the end member 2Si and q > 0 is the amount of SiC, so y = q/(p + q) is the fraction of SiC. W = Ω/RT > 0 is the assumed interaction energy Ω divided by the gas constant R and the temperature T, and log is the natural logarithm. In this model the Gibbs energy of mixing of the whole solution, divided by RT, is

p log(p/(p + q)) + q log(q/(p + q)) + W p q/(p + q).

Its derivative with respect to the amount of one end member, at a fixed amount of the other, is the logarithm of that end member's activity.
-/

open Real

namespace ActivitiesOfTheEndMembersIn

/-- The derivative of the mixing Gibbs energy over RT with respect to the amount p of 2Si, at fixed q, is log(1 − y) + W y², where y = q/(p + q). This is the logarithm of the activity of the end member 2Si. -/
theorem log_activity_of_silicon_end_member (W p q : ℝ) (hW : 0 < W) (hp : 0 < p) (hq : 0 < q) :
    deriv (fun p ↦ p * log (p / (p + q)) + q * log (q / (p + q)) + W * p * q / (p + q)) p = log (p / (p + q)) + W * (q / (p + q)) ^ 2 := by
  have hder : HasDerivAt (fun p ↦ p * log (p / (p + q)) + q * log (q / (p + q)) + W * p * q / (p + q)) _ p :=
    (((hasDerivAt_id' _).fun_mul (((hasDerivAt_id' _).fun_div ((hasDerivAt_id' _).add_const q) (by positivity)).log (by positivity))).fun_add ((((hasDerivAt_const _ q).fun_div ((hasDerivAt_id' _).add_const q) (by positivity)).log (by positivity)).const_mul q)).fun_add ((((hasDerivAt_id' _).const_mul W).mul_const q).fun_div ((hasDerivAt_id' _).add_const q) (by positivity))
  rw [hder.deriv]
  field_simp
  ring

/-- The derivative of the mixing Gibbs energy over RT with respect to the amount q of SiC, at fixed p, is log y + W (1 − y)², where y = q/(p + q). This is the logarithm of the activity of the end member SiC. -/
theorem log_activity_of_silicon_carbide_end_member (W p q : ℝ) (hW : 0 < W) (hp : 0 < p) (hq : 0 < q) :
    deriv (fun q ↦ p * log (p / (p + q)) + q * log (q / (p + q)) + W * p * q / (p + q)) q = log (q / (p + q)) + W * (p / (p + q)) ^ 2 := by
  have hder : HasDerivAt (fun q ↦ p * log (p / (p + q)) + q * log (q / (p + q)) + W * p * q / (p + q)) _ q :=
    (((((hasDerivAt_const _ p).fun_div ((hasDerivAt_id' _).const_add p) (by positivity)).log (by positivity)).const_mul p).fun_add ((hasDerivAt_id' _).fun_mul (((hasDerivAt_id' _).fun_div ((hasDerivAt_id' _).const_add p) (by positivity)).log (by positivity)))).fun_add (((hasDerivAt_id' _).const_mul (W * p)).fun_div ((hasDerivAt_id' _).const_add p) (by positivity))
  rw [hder.deriv]
  field_simp
  ring

end ActivitiesOfTheEndMembersIn
